import Mathlib

/-!
# Fresnel coefficients and the electric field just inside a flat surface

A plane wave in vacuum travels in the xz plane, towards +x, and strikes a homogeneous, isotropic, nonmagnetic half-space z < 0. This flat surface is the zeroth order of Rayleigh–Rice scattering theory. The relative permittivity ep is taken real and positive here. The angle of incidence is ti > 0, with ci = cos ti, si = sin ti and wi = √(ep − si²), a real square root.

For s polarisation, ai > 0, aref and atr are the incident, reflected and transmitted amplitudes of the electric field along y. For p polarisation, bi > 0, bref and btr are those of Z₀H along y (H the magnetic field, Z₀ the vacuum impedance). The reflection coefficients are rs and rp; their denominators are assumed nonzero. The electric field amplitude just inside the medium has components ex, ey, ez. All quantities are real.
-/

open Real

namespace FresnelCoefficientsAndTheElectricField

/-- For s polarisation with rs = (ci − wi)/(ci + wi), aref = rs·ai and atr = ai + aref, the continuity condition for the tangential magnetic field holds: ci·(ai − aref) = wi·atr. -/
theorem fresnel_s_satisfies_magnetic_continuity (ep ti ai ci si wi rs aref atr : ℝ) (hep : 0 < ep) (hti : 0 < ti) (hai : 0 < ai)
    (hne : ci + wi ≠ 0) (eci : ci = cos ti) (esi : si = sin ti) (ewi : wi = √(ep - si ^ 2))
    (ers : rs = (ci - wi) / (ci + wi)) (earef : aref = rs * ai) (eatr : atr = ai + aref) :
    ci * (ai - aref) = wi * atr := by
  subst eatr earef ers ewi esi eci
  field_simp
  ring

/-- For p polarisation with rp = (ep·ci − wi)/(ep·ci + wi), bref = rp·bi and btr = bi + bref, the continuity condition for the tangential electric field holds: ci·(bi − bref) = wi·btr/ep. -/
theorem fresnel_p_satisfies_electric_continuity (ep ti bi ci si wi rp bref btr : ℝ) (hep : 0 < ep) (hti : 0 < ti) (hbi : 0 < bi)
    (hne : ep * ci + wi ≠ 0) (eci : ci = cos ti) (esi : si = sin ti)
    (ewi : wi = √(ep - si ^ 2)) (erp : rp = (ep * ci - wi) / (ep * ci + wi))
    (ebref : bref = rp * bi) (ebtr : btr = bi + bref) :
    ci * (bi - bref) = wi * btr / ep := by
  subst ebtr ebref erp ewi esi eci
  grind

/-- The component ey = 2·ci·ai/(ci + wi) equals the transmitted s amplitude atr = ai + rs·ai, where rs is the Fresnel coefficient. -/
theorem inside_field_y_eq_transmitted_s_amplitude (ep ti ai ci si wi rs aref atr ey : ℝ) (hep : 0 < ep) (hti : 0 < ti) (hai : 0 < ai)
    (hne : ci + wi ≠ 0) (eci : ci = cos ti) (esi : si = sin ti) (ewi : wi = √(ep - si ^ 2))
    (ers : rs = (ci - wi) / (ci + wi)) (earef : aref = rs * ai) (eatr : atr = ai + aref)
    (eey : ey = 2 * ci * ai / (ci + wi)) :
    ey = atr := by
  subst eey eatr earef ers ewi esi eci
  field_simp
  ring

/-- The tangential component ex = −2·ci·bi·wi/(ep·ci + wi) equals −wi·btr/ep, where btr = bi + rp·bi is the transmitted p amplitude given by the Fresnel coefficient rp. -/
theorem inside_field_x_from_transmitted_p_amplitude (ep ti bi ci si wi rp bref btr ex : ℝ) (hep : 0 < ep) (hti : 0 < ti) (hbi : 0 < bi)
    (hne : ep * ci + wi ≠ 0) (eci : ci = cos ti) (esi : si = sin ti)
    (ewi : wi = √(ep - si ^ 2)) (erp : rp = (ep * ci - wi) / (ep * ci + wi))
    (ebref : bref = rp * bi) (ebtr : btr = bi + bref)
    (eex : ex = (-2) * ci * bi * wi / (ep * ci + wi)) :
    ex = (-wi) * btr / ep := by
  subst eex ebtr ebref erp ewi esi eci
  grind

/-- The normal component ez = −2·ci·bi·si/(ep·ci + wi) equals −si·btr/ep, where btr = bi + rp·bi is the transmitted p amplitude given by the Fresnel coefficient rp. -/
theorem inside_field_z_from_transmitted_p_amplitude (ep ti bi ci si wi rp bref btr ez : ℝ) (hep : 0 < ep) (hti : 0 < ti) (hbi : 0 < bi)
    (hne : ep * ci + wi ≠ 0) (eci : ci = cos ti) (esi : si = sin ti)
    (ewi : wi = √(ep - si ^ 2)) (erp : rp = (ep * ci - wi) / (ep * ci + wi))
    (ebref : bref = rp * bi) (ebtr : btr = bi + bref)
    (eez : ez = (-2) * ci * bi * si / (ep * ci + wi)) :
    ez = (-si) * btr / ep := by
  subst eez ebtr ebref erp ewi esi eci
  grind

end FresnelCoefficientsAndTheElectricField
